import Mathlib

/-!
# Stationary power of a spin-torque auto-oscillator

A direct current I drives the free layer of a magnetic tunnel junction. Its motion is modelled, without noise, by a complex amplitude c = x + iy with normalised power p = x² + y², obeying dc/dt = −i·om·c − dd·c. Here om is the angular frequency and dd is the net amplitude damping rate: the positive damping g0·(1 + q·p) minus the current-driven negative damping g0·z·(1 − p). The symbol g0 is the amplitude damping rate at zero power and zero current, q is the nonlinear damping coefficient, and z = I/I_th is the current divided by the threshold current. The power then obeys dp/dt = 2p·[g0·z·(1 − p) − g0·(1 + q·p)]. The symbol ps denotes (z − 1)/(z + q), the nonzero stationary power above threshold (z > 1). The theorems take z, q and g0 positive wherever they occur.
-/

open Real

namespace StationaryPowerOfASpinTorque

/-- With dx/dt = om·y − dd·x and dy/dt = −om·x − dd·y inserted, the rate of change of the power, 2(x·dx/dt + y·dy/dt), equals −2·dd·(x² + y²). The frequency terms cancel. -/
theorem power_rate_from_amplitude_equation (x y om dd : ℝ) :
    2 * (x * (om * y - dd * x) + y * ((-om) * x - dd * y)) = (-2) * dd * (x ^ 2 + y ^ 2) := by
  ring

/-- At the power ps = (z − 1)/(z + q), the positive damping rate in units of g0, 1 + q·ps, equals z(1 + q)/(z + q). -/
theorem positive_damping_factor_at_stationary_power (z q ps : ℝ) (hz : 0 < z) (hq : 0 < q) (eps : ps = (z - 1) / (z + q)) :
    1 + q * ps = z * (1 + q) / (z + q) := by
  subst eps
  field_simp
  ring

/-- The derivative with respect to p of the power's rate of change, 2p·[g0·z·(1 − p) − g0·(1 + q·p)], equals −2·g0·(z − 1) at p = ps. -/
theorem slope_of_power_rate_at_stationary_power (z q g0 ps : ℝ) (hz : 0 < z) (hq : 0 < q) (hg0 : 0 < g0) (eps : ps = (z - 1) / (z + q)) :
    deriv (fun p ↦ 2 * p * (g0 * z * (1 - p) - g0 * (1 + q * p))) ps = (-2) * g0 * (z - 1) := by
  subst eps
  have hder : HasDerivAt (fun p ↦ 2 * p * (g0 * z * (1 - p) - g0 * (1 + q * p))) _ ((z - 1) / (z + q)) :=
    ((hasDerivAt_id' _).const_mul 2).fun_mul ((((hasDerivAt_id' _).const_sub 1).const_mul (g0 * z)).fun_sub ((((hasDerivAt_id' _).const_mul q).const_add 1).const_mul g0))
  rw [hder.deriv]
  field_simp
  ring

/-- The derivative of the stationary-power expression (z − 1)/(z + q) with respect to the normalised current z is (1 + q)/(z + q)². -/
theorem slope_of_stationary_power_against_normalised_current (z q : ℝ) (hz : 0 < z) (hq : 0 < q) :
    deriv (fun z ↦ (z - 1) / (z + q)) z = (1 + q) / (z + q) ^ 2 := by
  have hder : HasDerivAt (fun z ↦ (z - 1) / (z + q)) _ z :=
    ((hasDerivAt_id' _).sub_const 1).fun_div ((hasDerivAt_id' _).add_const q) (by positivity)
  rw [hder.deriv]
  ring

/-- For z ≠ 1 and nonzero ps = (z − 1)/(z + q), the reciprocal 1/ps equals 1 + (1 + q)/(z − 1), a straight line in 1/(z − 1) with intercept 1 and slope 1 + q. -/
theorem reciprocal_stationary_power_linear_in_reciprocal_excess_current (z q ps : ℝ) (hz : 0 < z) (hq : 0 < q) (hne : ps ≠ 0) (hne1 : z - 1 ≠ 0)
    (eps : ps = (z - 1) / (z + q)) :
    1 / ps = 1 + (1 + q) / (z - 1) := by
  subst eps
  field_simp
  ring

end StationaryPowerOfASpinTorque
